import Mathlib

/-!
# Coincidence probability of two bosons at a two-mode splitter

Two identical, non-interacting bosons enter a splitter (a unitary on two orthonormal modes), one in each mode. p is the probability that a single particle changes mode. With equal labels (internal states), the coincidence probability, for one boson in each output, is (1 − 2p)², and each double occupation has probability 2p(1 − p). With orthogonal labels, which the splitter leaves unchanged and the detector ignores, the coincidence probability is (1 − p)² + p². eta is the modulus of the overlap of the two normalised label states. For tunnelling between two optical tweezers, Js is the tunnelling energy J (the off-diagonal Hamiltonian entries are −J) and Ds is the energy offset Δ between the tweezers (the diagonal entries are ±Δ/2). The largest p reached over time is then Js²/(Js² + Ds²/4). These expressions are taken as given; the theorems are algebraic identities between them.
-/

open Real

namespace CoincidenceProbabilityOfTwoBosonsAt

/-- For equal labels and p > 0, the coincidence probability (1 − 2p)² and the combined probability 4p(1 − p) of the two double occupations add up to 1. -/
theorem output_probabilities_sum_to_one (p : ℝ) (hp : 0 < p) :
    (1 - 2 * p) ^ 2 + 4 * p * (1 - p) = 1 := by
  ring

/-- For positive p and eta, the coincidence probability for equal labels, weighted by eta², plus that for orthogonal labels, weighted by 1 − eta², equals 1 − 2p(1 − p)(1 + eta²). -/
theorem coincidence_probability_with_label_overlap (p eta : ℝ) (hp : 0 < p) (heta : 0 < eta) :
    eta ^ 2 * (1 - 2 * p) ^ 2 + (1 - eta ^ 2) * ((1 - p) ^ 2 + p ^ 2) = 1 - 2 * p * (1 - p) * (1 + eta ^ 2) := by
  ring

/-- For positive tunnelling energy Js and offset Ds, the equal-label coincidence probability (1 − 2p)² at p = Js²/(Js² + Ds²/4) equals ((Ds² − 4Js²)/(Ds² + 4Js²))². -/
theorem coincidence_probability_at_largest_transfer (Js Ds : ℝ) (hJs : 0 < Js) (hDs : 0 < Ds) :
    (1 - 2 * Js ^ 2 / (Js ^ 2 + Ds ^ 2 / 4)) ^ 2 = ((Ds ^ 2 - 4 * Js ^ 2) / (Ds ^ 2 + 4 * Js ^ 2)) ^ 2 := by
  field_simp
  ring

end CoincidenceProbabilityOfTwoBosonsAt
